import Mathlib

/-!
# Annihilation of two families of threading dislocations in a Ge mesa

Threading dislocations in a Ge mesa form two families with opposite Burgers vectors, the line sense being taken upwards for all. A thread of one family annihilates with a thread of the other, and both vanish. The densities are treated as continuous and uniform, no thread is created, and annihilation events occur at the rate kr · (first density) · (second density) per unit area, with constant kr.

ai and bi are the initial areal densities of the first and second family, and tt is the time. af and bf are the densities at time tt, given by explicit formulas, when no thread leaves through the sidewalls. al and bl are the corresponding densities when each thread also leaves through the sidewalls with constant probability g per unit time. Their formulas contain the rescaled time sclock = (1 − exp(−g·tt))/g.
-/

open Real

namespace AnnihilationOfTwoFamiliesOfThreading

/-- The explicit density of the first family has the time derivative −kr·af·bf, as the annihilation rate law requires. -/
theorem first_family_density_satisfies_annihilation_rate_law (ai bi kr tt af bf : ℝ) (hai : 0 < ai) (hbi : 0 < bi) (hkr : 0 < kr) (htt : 0 < tt)
    (hne : ai - bi * exp ((-kr) * (ai - bi) * tt) ≠ 0)
    (eaf : af = (ai - bi) * ai / (ai - bi * exp ((-kr) * (ai - bi) * tt)))
    (ebf : bf = (ai - bi) * bi * exp ((-kr) * (ai - bi) * tt) / (ai - bi * exp ((-kr) * (ai - bi) * tt))) :
    deriv (fun tt ↦ (ai - bi) * ai / (ai - bi * exp ((-kr) * (ai - bi) * tt))) tt = (-kr) * af * bf := by
  subst ebf eaf
  have hder : HasDerivAt (fun tt ↦ (ai - bi) * ai / (ai - bi * exp ((-kr) * (ai - bi) * tt))) _ tt :=
    (hasDerivAt_const _ ((ai - bi) * ai)).fun_div ((((hasDerivAt_id' _).const_mul ((-kr) * (ai - bi))).exp.const_mul bi).const_sub ai) hne
  rw [hder.deriv]
  field_simp
  ring

/-- The explicit density of the second family has the same time derivative, −kr·af·bf. -/
theorem second_family_density_satisfies_annihilation_rate_law (ai bi kr tt af bf : ℝ) (hai : 0 < ai) (hbi : 0 < bi) (hkr : 0 < kr) (htt : 0 < tt)
    (hne : ai - bi * exp ((-kr) * (ai - bi) * tt) ≠ 0)
    (eaf : af = (ai - bi) * ai / (ai - bi * exp ((-kr) * (ai - bi) * tt)))
    (ebf : bf = (ai - bi) * bi * exp ((-kr) * (ai - bi) * tt) / (ai - bi * exp ((-kr) * (ai - bi) * tt))) :
    deriv (fun tt ↦ (ai - bi) * bi * exp ((-kr) * (ai - bi) * tt) / (ai - bi * exp ((-kr) * (ai - bi) * tt))) tt = (-kr) * af * bf := by
  subst ebf eaf
  have hder : HasDerivAt (fun tt ↦ (ai - bi) * bi * exp ((-kr) * (ai - bi) * tt) / (ai - bi * exp ((-kr) * (ai - bi) * tt))) _ tt :=
    (((hasDerivAt_id' _).const_mul ((-kr) * (ai - bi))).exp.const_mul ((ai - bi) * bi)).fun_div ((((hasDerivAt_id' _).const_mul ((-kr) * (ai - bi))).exp.const_mul bi).const_sub ai) hne
  rw [hder.deriv]
  field_simp
  ring

/-- The difference between the explicit densities of the two families at time tt equals their initial difference. -/
theorem density_difference_eq_initial_difference (ai bi kr tt af bf : ℝ) (hai : 0 < ai) (hbi : 0 < bi) (hkr : 0 < kr) (htt : 0 < tt)
    (hne : ai - bi * exp ((-kr) * (ai - bi) * tt) ≠ 0)
    (eaf : af = (ai - bi) * ai / (ai - bi * exp ((-kr) * (ai - bi) * tt)))
    (ebf : bf = (ai - bi) * bi * exp ((-kr) * (ai - bi) * tt) / (ai - bi * exp ((-kr) * (ai - bi) * tt))) :
    af - bf = ai - bi := by
  subst ebf eaf
  grind

/-- The total density of threads changes at a rate of −kr/2 times the square of the total density minus the square of the initial difference between the families. -/
theorem total_density_rate_from_total_and_initial_difference (ai bi kr tt af bf : ℝ) (hai : 0 < ai) (hbi : 0 < bi) (hkr : 0 < kr) (htt : 0 < tt)
    (hne : ai - bi * exp ((-kr) * (ai - bi) * tt) ≠ 0)
    (eaf : af = (ai - bi) * ai / (ai - bi * exp ((-kr) * (ai - bi) * tt)))
    (ebf : bf = (ai - bi) * bi * exp ((-kr) * (ai - bi) * tt) / (ai - bi * exp ((-kr) * (ai - bi) * tt))) :
    deriv (fun tt ↦ (ai - bi) * ai / (ai - bi * exp ((-kr) * (ai - bi) * tt)) + (ai - bi) * bi * exp ((-kr) * (ai - bi) * tt) / (ai - bi * exp ((-kr) * (ai - bi) * tt))) tt = (-kr) / 2 * ((af + bf) ^ 2 - (ai - bi) ^ 2) := by
  subst ebf eaf
  have hder : HasDerivAt (fun tt ↦ (ai - bi) * ai / (ai - bi * exp ((-kr) * (ai - bi) * tt)) + (ai - bi) * bi * exp ((-kr) * (ai - bi) * tt) / (ai - bi * exp ((-kr) * (ai - bi) * tt))) _ tt :=
    ((hasDerivAt_const _ ((ai - bi) * ai)).fun_div ((((hasDerivAt_id' _).const_mul ((-kr) * (ai - bi))).exp.const_mul bi).const_sub ai) hne).fun_add ((((hasDerivAt_id' _).const_mul ((-kr) * (ai - bi))).exp.const_mul ((ai - bi) * bi)).fun_div ((((hasDerivAt_id' _).const_mul ((-kr) * (ai - bi))).exp.const_mul bi).const_sub ai) hne)
  rw [hder.deriv]
  grind

/-- With sidewall loss, the explicit density of the first family has the time derivative −kr·al·bl − g·al, the sum of an annihilation term and a loss term. -/
theorem first_family_density_satisfies_rate_law_with_sidewall_loss (ai bi kr tt g sclock al bl : ℝ) (hai : 0 < ai) (hbi : 0 < bi) (hkr : 0 < kr)
    (htt : 0 < tt) (hg : 0 < g) (hne : ai - bi * exp ((-kr) * (ai - bi) * sclock) ≠ 0)
    (hne1 : ai - bi * exp ((-kr) * (ai - bi) * ((1 - exp ((-g) * tt)) / g)) ≠ 0)
    (esclock : sclock = (1 - exp ((-g) * tt)) / g)
    (eal : al = exp ((-g) * tt) * ((ai - bi) * ai / (ai - bi * exp ((-kr) * (ai - bi) * sclock))))
    (ebl : bl = exp ((-g) * tt) * ((ai - bi) * bi * exp ((-kr) * (ai - bi) * sclock) / (ai - bi * exp ((-kr) * (ai - bi) * sclock)))) :
    deriv (fun tt ↦ exp ((-g) * tt) * ((ai - bi) * ai / (ai - bi * exp ((-kr) * (ai - bi) * ((1 - exp ((-g) * tt)) / g))))) tt = (-kr) * al * bl - g * al := by
  subst ebl eal esclock
  have hder : HasDerivAt (fun tt ↦ exp ((-g) * tt) * ((ai - bi) * ai / (ai - bi * exp ((-kr) * (ai - bi) * ((1 - exp ((-g) * tt)) / g))))) _ tt :=
    ((hasDerivAt_id' _).const_mul (-g)).exp.fun_mul ((hasDerivAt_const _ ((ai - bi) * ai)).fun_div (((((((hasDerivAt_id' _).const_mul (-g)).exp.const_sub 1).div_const g).const_mul ((-kr) * (ai - bi))).exp.const_mul bi).const_sub ai) hne1)
  rw [hder.deriv]
  field_simp
  ring

/-- With sidewall loss, the explicit density of the second family has the time derivative −kr·al·bl − g·bl. -/
theorem second_family_density_satisfies_rate_law_with_sidewall_loss (ai bi kr tt g sclock al bl : ℝ) (hai : 0 < ai) (hbi : 0 < bi) (hkr : 0 < kr)
    (htt : 0 < tt) (hg : 0 < g) (hne : ai - bi * exp ((-kr) * (ai - bi) * sclock) ≠ 0)
    (hne1 : ai - bi * exp ((-kr) * (ai - bi) * ((1 - exp ((-g) * tt)) / g)) ≠ 0)
    (esclock : sclock = (1 - exp ((-g) * tt)) / g)
    (eal : al = exp ((-g) * tt) * ((ai - bi) * ai / (ai - bi * exp ((-kr) * (ai - bi) * sclock))))
    (ebl : bl = exp ((-g) * tt) * ((ai - bi) * bi * exp ((-kr) * (ai - bi) * sclock) / (ai - bi * exp ((-kr) * (ai - bi) * sclock)))) :
    deriv (fun tt ↦ exp ((-g) * tt) * ((ai - bi) * bi * exp ((-kr) * (ai - bi) * ((1 - exp ((-g) * tt)) / g)) / (ai - bi * exp ((-kr) * (ai - bi) * ((1 - exp ((-g) * tt)) / g))))) tt = (-kr) * al * bl - g * bl := by
  subst ebl eal esclock
  have hder : HasDerivAt (fun tt ↦ exp ((-g) * tt) * ((ai - bi) * bi * exp ((-kr) * (ai - bi) * ((1 - exp ((-g) * tt)) / g)) / (ai - bi * exp ((-kr) * (ai - bi) * ((1 - exp ((-g) * tt)) / g))))) _ tt :=
    ((hasDerivAt_id' _).const_mul (-g)).exp.fun_mul (((((((hasDerivAt_id' _).const_mul (-g)).exp.const_sub 1).div_const g).const_mul ((-kr) * (ai - bi))).exp.const_mul ((ai - bi) * bi)).fun_div (((((((hasDerivAt_id' _).const_mul (-g)).exp.const_sub 1).div_const g).const_mul ((-kr) * (ai - bi))).exp.const_mul bi).const_sub ai) hne1)
  rw [hder.deriv]
  field_simp
  ring

end AnnihilationOfTwoFamiliesOfThreading
